import Mathlib

/-!
# Completing the square for two spherical Gaussian charge clouds

Two static, rigid, spherical Gaussian charge clouds A and B lie in a uniform linear dielectric. Their densities are proportional to exp(−a·r²) and exp(−b·r²), where r is the distance from each cloud's own centre and a > 0 and b > 0 are the exponents. Their Coulomb interaction integral contains the product of the density of A at one point and that of B at another.

Along one Cartesian axis, u is the coordinate of the first point measured from the centre of A, and u − y is the coordinate of the second point measured from the centre of B. Thus y is the difference of these two coordinates. This axis contributes the factor exp(−[a·u² + b·(u − y)²]) to the product. The theorems give the algebra that rearranges this bracket and identifies the reduced exponent a·b/(a + b).
-/

open Real

namespace CompletingTheSquareForTwoSpherical

/-- Along one Cartesian axis, the combined exponent a·u² + b·(u − y)² of the two clouds equals (a + b) times the square of u − b·y/(a + b), plus the reduced exponent a·b/(a + b) times y². -/
theorem complete_square_of_combined_gaussian_exponent (a b u y : ℝ) (ha : 0 < a) (hb : 0 < b) :
    a * u ^ 2 + b * (u - y) ^ 2 = (a + b) * (u - b * y / (a + b)) ^ 2 + a * b / (a + b) * y ^ 2 := by
  field_simp
  ring

/-- For positive exponents a and b, the coefficient b − b²/(a + b) of y² left after completing the square equals the reduced exponent a·b/(a + b). -/
theorem leftover_coefficient_eq_reduced_exponent (a b : ℝ) (ha : 0 < a) (hb : 0 < b) :
    b - b ^ 2 / (a + b) = a * b / (a + b) := by
  field_simp
  ring

end CompletingTheSquareForTwoSpherical
